import Mathlib

/-!
# Equilibrium correlation of two coupled oxide traps

Two traps, A and B, in a transistor's gate oxide each have occupancy 0 or 1. They are in equilibrium with the channel, an electron reservoir at temperature T; k is Boltzmann's constant. E_A and E_B are the trap levels, each measured from the channel's chemical potential with the other trap empty. U is the interaction energy when both are filled.

The positive factors x = exp(−E_A/kT), y = exp(−E_B/kT) and w = exp(−U/kT) give the grand partition function Z = 1 + x + y + xyw. The probabilities that neither trap, only A, only B or both are filled are taken to be 1/Z, x/Z, y/Z and xyw/Z. The mean occupancies are fA = (x + xyw)/Z and fB = (y + xyw)/Z, and the covariance of the occupancies is Cov = xyw/Z − fA·fB.
-/

open Real

namespace EquilibriumCorrelationOfTwoCoupledOxide

/-- The equilibrium covariance of the two occupancies equals xy(w − 1)/Z². -/
theorem occupancy_covariance_closed_form (x y w Z fA fB Cov : ℝ) (hx : 0 < x) (hy : 0 < y) (hw : 0 < w)
    (eZ : Z = 1 + x + y + x * y * w) (efA : fA = (x + x * y * w) / Z)
    (efB : fB = (y + x * y * w) / Z) (eCov : Cov = x * y * w / Z - fA * fB) :
    Cov = x * y * (w - 1) / Z ^ 2 := by
  subst eCov efB efA eZ
  field_simp
  ring

/-- The covariance equals the probability x/Z that only A is filled, times the probability y/Z that only B is filled, times w − 1. -/
theorem covariance_from_single_filling_probabilities (x y w Z fA fB Cov : ℝ) (hx : 0 < x) (hy : 0 < y) (hw : 0 < w)
    (eZ : Z = 1 + x + y + x * y * w) (efA : fA = (x + x * y * w) / Z)
    (efB : fB = (y + x * y * w) / Z) (eCov : Cov = x * y * w / Z - fA * fB) :
    Cov = x / Z * (y / Z) * (w - 1) := by
  subst eCov efB efA eZ
  field_simp
  ring

end EquilibriumCorrelationOfTwoCoupledOxide
